import Mathlib

/-!
# First Fermi–Dirac correction to the charge–voltage relation of a gate-all-around wire

A long undoped cylindrical wire of radius R and permittivity εₛ, inside a coaxial gate, carries electron charge −Q per length. Holes, subbands and oxide charge are neglected. Set x = Q/Q₀ > 0, Q₀ = 8πεₛkT/q and ν = 8εₛkT/(q²N_cR²), with q the elementary charge and N_c the parabolic band's effective density of states.

Boltzmann statistics give the density n/N_c = νb/(1−bρ²)², where b = x/(1+x) and ρ = r/R, and the gate voltage (kT/q)ln[x(1+x)] + Q/C_ox + constant, with C_ox the oxide capacitance per length. Mx is the cross-sectional mean of (n/N_c)² for this profile, divided by ν².

At fixed charge, Fermi–Dirac statistics raise the gate voltage in first order by ΔV₁ = (kT/q)(aν/6)·Gx, where a = 2^(−3/2). gx is ΔV₁ divided by the fixed-surface-density estimate (kT/q)aνx(1+x). The explicit forms of Mx, Gx and gx enter as hypotheses.
-/

open Real

namespace FirstFermiDiracCorrectionToThe

/-- At the surface ρ = 1, the Boltzmann density profile in units of νN_c, b/(1−bρ²)² with b = x/(1+x), equals x(1+x). -/
theorem boltzmann_profile_surface_value (x : ℝ) (hx : 0 < x) (hne : (1 - x / (1 + x) * 1 ^ 2) ^ 2 ≠ 0) :
    x / (1 + x) / (1 - x / (1 + x) * 1 ^ 2) ^ 2 = x * (1 + x) := by
  field_simp
  ring

/-- In units of aνkT/q, the surface-pressure contribution x(1+x)/2 and the mean-pressure contribution Mx/(2x(1+x)) to the first-order voltage shift add up to Gx/6. Here Mx = x[(1+x)³ − 1]/(3(1+x)) and Gx = (1+x)(1+3x) − 1/(1+x)². -/
theorem surface_and_mean_pressure_terms_sum_to_shift (x Gx Mx : ℝ) (hx : 0 < x) (eGx : Gx = (1 + x) * (1 + 3 * x) - 1 / (1 + x) ^ 2)
    (eMx : Mx = x * ((1 + x) ^ 3 - 1) / (3 * (1 + x))) :
    (x * (1 + x) + Mx / (x * (1 + x))) / 2 = Gx / 6 := by
  subst eMx eGx
  field_simp
  ring

/-- The first-order voltage shift in units of aνkT/q, written out as ½[x(1+x) + (1+x)/3 − 1/(3(1+x)²)], collects to Gx/6. -/
theorem first_order_shift_terms_collected (x Gx : ℝ) (hx : 0 < x) (eGx : Gx = (1 + x) * (1 + 3 * x) - 1 / (1 + x) ^ 2) :
    (x * (1 + x) + (1 + x) / 3 - 1 / (3 * (1 + x) ^ 2)) / 2 = Gx / 6 := by
  subst eGx
  field_simp
  ring

/-- The factor gx = 1/2 + [1/(1+x) + 1/(1+x)² + 1/(1+x)³]/6 times x(1+x), the Boltzmann surface density in units of νN_c, equals Gx/6, the first-order voltage shift in units of aνkT/q. -/
theorem shift_eq_factor_times_surface_density (x Gx gx : ℝ) (hx : 0 < x) (eGx : Gx = (1 + x) * (1 + 3 * x) - 1 / (1 + x) ^ 2)
    (egx : gx = 1 / 2 + (1 / (1 + x) + 1 / (1 + x) ^ 2 + 1 / (1 + x) ^ 3) / 6) :
    gx * x * (1 + x) = Gx / 6 := by
  subst egx eGx
  field_simp
  ring

/-- The scaled mean square density Mx = x[(1+x)³ − 1]/(3(1+x)) satisfies 3·Mx = x(1+x)² − x/(1+x). -/
theorem mean_square_density_two_term_form (x Mx : ℝ) (hx : 0 < x) (eMx : Mx = x * ((1 + x) ^ 3 - 1) / (3 * (1 + x))) :
    3 * Mx = x * (1 + x) ^ 2 - x / (1 + x) := by
  subst eMx
  field_simp

/-- For the term ln[x(1+x)] of the Boltzmann charge–voltage relation, x times its derivative with respect to x, which is its derivative with respect to ln x, equals (1+2x)/(1+x). -/
theorem log_term_slope_with_respect_to_log_charge (x : ℝ) (hx : 0 < x) :
    x * deriv (fun x ↦ log (x * (1 + x))) x = (1 + 2 * x) / (1 + x) := by
  have hder : HasDerivAt (fun x ↦ log (x * (1 + x))) _ x :=
    ((hasDerivAt_id' _).fun_mul ((hasDerivAt_id' _).const_add 1)).log (by positivity)
  rw [hder.deriv]
  field_simp
  ring

end FirstFermiDiracCorrectionToThe
